import Mathlib

/-!
# Elastic energy of coherent composition waves along 001 and 111 in GeSn and the inferred mixing energy

A cubic, linearly elastic Ge₁₋ₓSnₓ model alloy with constant coefficients carries a coherent composition wave c along 001 or 111. The stress-free strain is m = ηc, with η the composition strain. The stiffnesses C₁₁, C₁₂, C₄₄ are named s11, s12, s44, and LL = C₁₁+2C₁₂. The total strain e lies along the wave direction. The elastic energy density is C₁₁(2m²+z²)/2 + C₁₂(m²−2mz) along 001, with z = e−m, and 3LL(e/3−m)²/2 + 2C₄₄e²/3 along 111. Its relaxed values, Y₀₀₁m² and Y₁₁₁m², define the moduli Yₙ.

The mixing energy per atom is wx(1−x), and V is the volume per atom. Composition fluctuations along direction n yield Bₙ = w−VYₙη²; b1 is B₀₀₁ and b2 is B₁₁₁. With r = Y₁₁₁/Y₀₀₁, eliminating η gives w = (r·b1−b2)/(r−1).
-/

open Real

namespace ElasticEnergyOfCoherentCompositionWaves

/-- For positive stiffnesses and m > 0, the elastic energy density of a wave along 001, evaluated at z = 2C₁₂m/C₁₁, equals Y₀₀₁m² with Y₀₀₁ = (C₁₁ − C₁₂)(C₁₁ + 2C₁₂)/C₁₁. -/
theorem elastic_energy_along_001_at_relaxed_strain (s11 s12 m : ℝ) (hs11 : 0 < s11) (hs12 : 0 < s12) (hm : 0 < m) :
    s11 * (2 * m ^ 2 + (2 * s12 * m / s11) ^ 2) / 2 + s12 * (m ^ 2 - 2 * m * (2 * s12 * m / s11)) = (s11 - s12) * (s11 + 2 * s12) / s11 * m ^ 2 := by
  field_simp
  ring

/-- For positive stiffnesses and m > 0, the elastic energy density of a wave along 111, evaluated at e = 3·LL·m/(LL + 4C₄₄), equals Y₁₁₁m² with Y₁₁₁ = 6·LL·C₄₄/(LL + 4C₄₄). -/
theorem elastic_energy_along_111_at_relaxed_strain (s11 s12 s44 m LL : ℝ) (hs11 : 0 < s11) (hs12 : 0 < s12) (hs44 : 0 < s44) (hm : 0 < m)
    (eLL : LL = s11 + 2 * s12) :
    3 * (s11 + 2 * s12) * (3 * LL * m / (LL + 4 * s44) / 3 - m) ^ 2 / 2 + 2 * s44 * (3 * LL * m / (LL + 4 * s44)) ^ 2 / 3 = 6 * LL * s44 / (LL + 4 * s44) * m ^ 2 := by
  subst eLL
  field_simp
  ring

/-- For positive C₁₁ and C₁₂, setting C₄₄ = (C₁₁ − C₁₂)/2 makes the modulus Y₁₁₁ equal to Y₀₀₁. -/
theorem moduli_111_and_001_equal_for_isotropic_stiffness (s11 s12 : ℝ) (hs11 : 0 < s11) (hs12 : 0 < s12)
    (hne : s11 + 2 * s12 + 4 * ((s11 - s12) / 2) ≠ 0) :
    6 * (s11 + 2 * s12) * ((s11 - s12) / 2) / (s11 + 2 * s12 + 4 * ((s11 - s12) / 2)) = (s11 - s12) * (s11 + 2 * s12) / s11 := by
  ring

/-- At fixed B₀₀₁ and B₁₁₁, and for positive r ≠ 1, the derivative of the inferred mixing energy parameter w = (rB₀₀₁ − B₁₁₁)/(r − 1) with respect to the modulus ratio r is −(B₀₀₁ − B₁₁₁)/(r − 1)². -/
theorem derivative_of_inferred_mixing_energy_in_modulus_ratio (r b1 b2 : ℝ) (hr : 0 < r) (hne : r - 1 ≠ 0) (hne1 : (r - 1) ^ 2 ≠ 0) :
    deriv (fun r ↦ (r * b1 - b2) / (r - 1)) r = (-(b1 - b2)) / (r - 1) ^ 2 := by
  have hder : HasDerivAt (fun r ↦ (r * b1 - b2) / (r - 1)) _ r :=
    (((hasDerivAt_id' _).mul_const b1).sub_const b2).fun_div ((hasDerivAt_id' _).sub_const 1) hne
  rw [hder.deriv]
  ring

end ElasticEnergyOfCoherentCompositionWaves
